import Mathlib

/-!
# Edge-channel transport across a gated quantum Hall bar

A gate crosses a Hall bar in the quantum Hall regime. Outside the gated region, n edge channels are open, and each contact absorbs all arriving carriers and fills all n outgoing channels equally. The sum of the channel transmissions through the gated region is n − r, so r is the sum of the reflections. The longitudinal resistance, measured between probes on the same edge on either side of the gate, is then 1/(n − r) − 1/n in units of h/e².

In the thermal model, a channel transmits fully above a sharp threshold energy and reflects fully below it. Of the n thresholds, m lie qΔ below the chemical potential and n − m lie (1 − q)Δ above it, where Δ is the spacing between the two groups. The total transmission is thermally averaged in linear response, and z = Δ/(k_B T).
-/

open Real

namespace EdgeChannelTransportAcrossAGated

/-- The derivative of the longitudinal resistance, in units of h/e², with respect to the summed reflection r is 1/n² at r = 0. -/
theorem deriv_longitudinal_resistance_at_zero_reflection (n : ℝ) (hn : 0 < n) (hne : n - 0 ≠ 0) :
    deriv (fun r ↦ 1 / (n - r) - 1 / n) 0 = 1 / n ^ 2 := by
  have hder : HasDerivAt (fun r ↦ 1 / (n - r) - 1 / n) _ 0 :=
    ((hasDerivAt_const _ 1).fun_div ((hasDerivAt_id' _).const_sub n) (by positivity)).sub_const (1 / n)
  rw [hder.deriv]
  ring

/-- The derivative of the thermally averaged total transmission with respect to z = Δ/(k_B T), taken at z = 0, is (mq − (n − m)(1 − q))/4. -/
theorem deriv_thermal_transmission_at_zero_spacing_ratio (n m q : ℝ) (hn : 0 < n) (hm : 0 < m) (hq : 0 < q) :
    deriv (fun z ↦ m / (1 + exp ((-q) * z)) + (n - m) / (1 + exp ((1 - q) * z))) 0 = (m * q - (n - m) * (1 - q)) / 4 := by
  have hder : HasDerivAt (fun z ↦ m / (1 + exp ((-q) * z)) + (n - m) / (1 + exp ((1 - q) * z))) _ 0 :=
    ((hasDerivAt_const _ m).fun_div (((hasDerivAt_id' _).const_mul (-q)).exp.const_add 1) (by positivity)).fun_add ((hasDerivAt_const _ (n - m)).fun_div (((hasDerivAt_id' _).const_mul (1 - q)).exp.const_add 1) (by positivity))
  rw [hder.deriv]
  simp
  ring

end EdgeChannelTransportAcrossAGated
